import Mathlib

/-!
# Surface charging and ion energy spread on an insulating wafer under a pulsed bias

Singly charged ions of charge q land on an insulating wafer with constant current density jj. In each bias period, low-energy ions land during a window of length w; the main group lands during the rest, the flat phase, when ions alone carry charge to the surface. Main-group ions enter the sheath with equal energy, and their impact energy follows the sheath drop with a constant delay. The permitted fraction of low-energy ions is et.

The wafer surface is coupled to the electrode by the capacitance cw and to the plasma by cp, both constant and per unit area, as is their sum cc. The time since the start of the flat phase is y, and sg is the surface charge density at y = 0. The plasma potential vp is constant; vb is the electrode potential at y = 0, held constant unless a ramp is stated.
-/

open Real

namespace SurfaceChargingAndIonEnergySpread

/-- At constant electrode and plasma potentials, the potential of the wafer surface changes in time at the rate jj / (cw + cp). -/
theorem surface_potential_rate_at_constant_bias (y jj cw cp vb vp sg : ℝ) (hy : 0 < y) (hjj : 0 < jj) (hcw : 0 < cw) (hcp : 0 < cp)
    (hvb : 0 < vb) (hvp : 0 < vp) (hsg : 0 < sg) :
    deriv (fun y ↦ (sg + jj * y + cw * vb + cp * vp) / (cw + cp)) y = jj / (cw + cp) := by
  have hder : HasDerivAt (fun y ↦ (sg + jj * y + cw * vb + cp * vp) / (cw + cp)) _ y :=
    (((((hasDerivAt_id' _).const_mul jj).const_add sg).add_const (cw * vb)).add_const (cp * vp)).div_const (cw + cp)
  rw [hder.deriv]
  ring

/-- For a period of length w / et, the energy spread of the main-group ions, q · jj · (w / et − w) / cc, equals q · jj · w · (1 − et) / (et · cc). -/
theorem energy_spread_for_period_w_div_et (q jj cc w et : ℝ) (hq : 0 < q) (hjj : 0 < jj) (hcc : 0 < cc) (hw : 0 < w) (het : 0 < et) :
    q * jj * (w / et - w) / cc = q * jj * w * (1 - et) / (et * cc) := by
  field_simp

/-- If the electrode potential falls linearly as vb − jj · y / cw, the time derivative of the wafer surface potential is zero. -/
theorem surface_potential_rate_zero_under_bias_ramp (y jj cw cp vb vp sg : ℝ) (hy : 0 < y) (hjj : 0 < jj) (hcw : 0 < cw) (hcp : 0 < cp)
    (hvb : 0 < vb) (hvp : 0 < vp) (hsg : 0 < sg) :
    deriv (fun y ↦ (sg + jj * y + cw * (vb - jj * y / cw) + cp * vp) / (cw + cp)) y = 0 := by
  have hder : HasDerivAt (fun y ↦ (sg + jj * y + cw * (vb - jj * y / cw) + cp * vp) / (cw + cp)) _ y :=
    (((((hasDerivAt_id' _).const_mul jj).const_add sg).fun_add (((((hasDerivAt_id' _).const_mul jj).div_const cw).const_sub vb).const_mul cw)).add_const (cp * vp)).div_const (cw + cp)
  rw [hder.deriv]
  field_simp
  ring

end SurfaceChargingAndIonEnergySpread
